import Mathlib

/-!
# First-order effect of gate cross-capacitance in a double quantum dot

Two capacitively coupled quantum dots hold holes of charge q. The energy is purely electrostatic, the capacitances are constant, and the source-drain bias tends to zero. Gate coordinates are the negatives of the gate voltages.

m is the capacitance between the dots, g1 that between gate 1 and dot 1, g2 that between gate 2 and dot 2, x21 that between gate 1 and dot 2, and x12 that between gate 2 and dot 1. The factor lam scales the cross-capacitances x12 and x21. cc is the total capacitance of dot 2, in the second theorem its value at lam = 0. s1 and s2 are the capacitances of dots 1 and 2 to everything except the other dot, held fixed as lam varies, and Ds = (s1 + m)(s2 + m) − m².

The line shift is the displacement of dot 1's charging line along gate 1, at fixed gate 2, when dot 2 gains one hole.
-/

open Real

namespace FirstOrderEffectOfGateCross

/-- With the total capacitance of dot 2 held fixed, the derivative of the line shift with respect to lam at lam = 0 is −q·m/(cc·g1), minus the shift without cross-capacitance, times (m/cc)·(x21/g1). -/
theorem deriv_line_shift_at_fixed_total_capacitance (m g1 x21 q cc : ℝ) (hm : 0 < m) (hg1 : 0 < g1) (hx21 : 0 < x21) (hq : 0 < q)
    (hcc : 0 < cc) (hne : cc * g1 + m * 0 * x21 ≠ 0) :
    deriv (fun lam ↦ q * m / (cc * g1 + m * lam * x21)) 0 = (-q) * m / (cc * g1) * m * x21 / (cc * g1) := by
  have hder : HasDerivAt (fun lam ↦ q * m / (cc * g1 + m * lam * x21)) _ 0 :=
    (hasDerivAt_const _ (q * m)).fun_div ((((hasDerivAt_id' _).const_mul m).mul_const x21).const_add (cc * g1)) (by positivity)
  rw [hder.deriv]
  ring

/-- When the cross-capacitance lam·x21 also adds to the total capacitance of dot 2, the derivative of the line shift with respect to lam at lam = 0 is −q·m/(cc·g1) times x21·(g1 + m)/(g1·cc). -/
theorem deriv_line_shift_with_growing_total_capacitance (m g1 x21 q cc : ℝ) (hm : 0 < m) (hg1 : 0 < g1) (hx21 : 0 < x21) (hq : 0 < q)
    (hcc : 0 < cc) (hne : (cc + 0 * x21) * g1 + m * 0 * x21 ≠ 0) :
    deriv (fun lam ↦ q * m / ((cc + lam * x21) * g1 + m * lam * x21)) 0 = (-q) * m / (cc * g1) * x21 * (g1 + m) / (g1 * cc) := by
  have hder : HasDerivAt (fun lam ↦ q * m / ((cc + lam * x21) * g1 + m * lam * x21)) _ 0 :=
    (hasDerivAt_const _ (q * m)).fun_div (((((hasDerivAt_id' _).mul_const x21).const_add cc).mul_const g1).fun_add (((hasDerivAt_id' _).const_mul m).mul_const x21)) (by positivity)
  rw [hder.deriv]
  ring

/-- For the separation of the two triple points of a pair along the gate 1 axis, the derivative with respect to lam at lam = 0 is minus the separation without cross-capacitance, q·m·s1/(Ds·g1), times x12·s2/(g2·s1). -/
theorem deriv_triple_point_separation_along_gate1 (m s1 s2 g1 g2 x12 x21 q Ds : ℝ) (hm : 0 < m) (hs1 : 0 < s1) (hs2 : 0 < s2)
    (hg1 : 0 < g1) (hg2 : 0 < g2) (hx12 : 0 < x12) (hx21 : 0 < x21) (hq : 0 < q)
    (hne : g1 * g2 - 0 * x12 * (0 * x21) ≠ 0) (hne1 : (s1 + m) * (s2 + m) - m ^ 2 ≠ 0)
    (hne2 : Ds ≠ 0) (eDs : Ds = (s1 + m) * (s2 + m) - m ^ 2) :
    deriv (fun lam ↦ q * m / ((s1 + m) * (s2 + m) - m ^ 2) * (g2 * s1 - lam * x12 * s2) / (g1 * g2 - lam * x12 * (lam * x21))) 0 = (-q) * m / Ds * s1 / g1 * x12 * s2 / (g2 * s1) := by
  subst eDs
  have hder : HasDerivAt (fun lam ↦ q * m / ((s1 + m) * (s2 + m) - m ^ 2) * (g2 * s1 - lam * x12 * s2) / (g1 * g2 - lam * x12 * (lam * x21))) _ 0 :=
    (((((hasDerivAt_id' _).mul_const x12).mul_const s2).const_sub (g2 * s1)).const_mul (q * m / ((s1 + m) * (s2 + m) - m ^ 2))).fun_div ((((hasDerivAt_id' _).mul_const x12).fun_mul ((hasDerivAt_id' _).mul_const x21)).const_sub (g1 * g2)) (by positivity)
  rw [hder.deriv]
  field_simp
  ring

/-- For the separation of the two triple points of a pair along the gate 2 axis, the derivative with respect to lam at lam = 0 is minus the separation without cross-capacitance, q·m·s2/(Ds·g2), times x21·s1/(g1·s2). -/
theorem deriv_triple_point_separation_along_gate2 (m s1 s2 g1 g2 x12 x21 q Ds : ℝ) (hm : 0 < m) (hs1 : 0 < s1) (hs2 : 0 < s2)
    (hg1 : 0 < g1) (hg2 : 0 < g2) (hx12 : 0 < x12) (hx21 : 0 < x21) (hq : 0 < q)
    (hne : g1 * g2 - 0 * x12 * (0 * x21) ≠ 0) (hne1 : (s1 + m) * (s2 + m) - m ^ 2 ≠ 0)
    (hne2 : Ds ≠ 0) (eDs : Ds = (s1 + m) * (s2 + m) - m ^ 2) :
    deriv (fun lam ↦ q * m / ((s1 + m) * (s2 + m) - m ^ 2) * (g1 * s2 - lam * x21 * s1) / (g1 * g2 - lam * x12 * (lam * x21))) 0 = (-q) * m / Ds * s2 / g2 * x21 * s1 / (g1 * s2) := by
  subst eDs
  have hder : HasDerivAt (fun lam ↦ q * m / ((s1 + m) * (s2 + m) - m ^ 2) * (g1 * s2 - lam * x21 * s1) / (g1 * g2 - lam * x12 * (lam * x21))) _ 0 :=
    (((((hasDerivAt_id' _).mul_const x21).mul_const s1).const_sub (g1 * s2)).const_mul (q * m / ((s1 + m) * (s2 + m) - m ^ 2))).fun_div ((((hasDerivAt_id' _).mul_const x12).fun_mul ((hasDerivAt_id' _).mul_const x21)).const_sub (g1 * g2)) (by positivity)
  rw [hder.deriv]
  field_simp
  ring

end FirstOrderEffectOfGateCross
